import Mathlib

/-!
# Coulomb plus constant-rate scattering and Matthiessen's rule in a ZrO₂/Si channel

Nondegenerate electrons in a two-dimensional parabolic subband at a ZrO₂/Si interface scatter elastically from unscreened fixed charges (Born approximation, relaxation time t₀x/s) and through a mechanism with constant time t₀. The rates add to 1/τ. Here x = E/(kT) is the reduced energy, and s is the ratio of Coulomb to constant rate at x = 1.

Ks is the electron wave number, th the scattering angle, and As = e²/ε, with ε the two media's mean permittivity. An electron's Fourier-transformed potential energy near one charge has magnitude V = As/(2q), where q² = 2Ks²(1 − cos th).

In units of its value without fixed charges, the mobility F is the average of τ/t₀ with weight x·exp(−x). Matthiessen's rule predicts 2/(s+2) instead. The Cauchy–Schwarz lower bounds 1/(1+s) and 2/(s+3) on F are taken as given.
-/

open Real

namespace CoulombPlusConstantRateScatteringAnd

/-- For nonzero transferred wave number q, the squared Coulomb amplitude V² = As²/(4q²) times the momentum-loss factor 1 − cos th equals As²/(8Ks²), whatever the scattering angle. -/
theorem coulomb_relaxation_integrand_independent_of_angle (th As Ks : ℝ) (hth : 0 < th) (hAs : 0 < As) (hKs : 0 < Ks)
    (hne : 4 * 2 * Ks ^ 2 * (1 - cos th) ≠ 0) :
    As ^ 2 / (4 * 2 * Ks ^ 2 * (1 - cos th)) * (1 - cos th) = As ^ 2 / (8 * Ks ^ 2) := by
  grind

/-- Adding the Coulomb rate s/x and the constant rate 1, both in units of 1/t₀, and inverting gives the combined relaxation time τ/t₀ = x/(x + s). -/
theorem combined_relaxation_time_from_added_rates (x s : ℝ) (hx : 0 < x) (hs : 0 < s) :
    1 / (s / x + 1) = x / (x + s) := by
  field_simp
  ring

/-- The factor x²/(x + s), which multiplies exp(−x) in the mobility integral, splits into x − s + s²/(x + s). -/
theorem mobility_integrand_polynomial_division (x s : ℝ) (hx : 0 < x) (hs : 0 < s) :
    x ^ 2 / (x + s) = x - s + s ^ 2 / (x + s) := by
  field_simp
  ring

/-- The combined relaxation time τ/t₀ = x/(x + s) equals its tangent at x = 2, namely 2/(s + 2) + s(x − 2)/(s + 2)², minus the remainder s(x − 2)²/((s + 2)²(x + s)). -/
theorem relaxation_time_eq_tangent_minus_remainder (x s : ℝ) (hx : 0 < x) (hs : 0 < s) :
    x / (x + s) = 2 / (s + 2) + s * (x - 2) / (s + 2) ^ 2 - s * (x - 2) ^ 2 / ((s + 2) ^ 2 * (x + s)) := by
  field_simp
  ring

/-- Matthiessen's reduced mobility 2/(s + 2) exceeds the value 1/(1 + s), the first lower bound on F, by the relative amount s/(s + 2). -/
theorem matthiessen_relative_excess_over_first_lower_bound (s : ℝ) (hs : 0 < s) :
    2 / (s + 2) * (1 + s) - 1 = s / (s + 2) := by
  field_simp
  ring

/-- Matthiessen's reduced mobility 2/(s + 2) exceeds the value 2/(s + 3), the second lower bound on F, by the relative amount 1/(s + 2). -/
theorem matthiessen_relative_excess_over_second_lower_bound (s : ℝ) (hs : 0 < s) :
    2 / (s + 2) * (s + 3) / 2 - 1 = 1 / (s + 2) := by
  field_simp
  ring

end CoulombPlusConstantRateScatteringAnd
